import Mathlib

/-!
# Two algebraic steps for the Bernstein-ellipse bound on density-matrix decay

A Hermitian Hamiltonian H is scaled to have its eigenvalues x in [−1, 1]. The map z = (u + 1/u)/2 sends the circle |u| = χ > 1 (chi in the theorems) to a Bernstein ellipse. Suppose f, for example the Fermi–Dirac function, is analytic on and inside this ellipse, with maximum modulus M on it. Elements of f(H) between orbitals at least n hops apart are then bounded by 2Mχ/(χ − 1) · χ⁻ⁿ. This bound is taken as given here. Its contour-integral derivation uses F(u) = ½(1/u − u)G(z), where the Green function G(z) = (zI − H)⁻¹ has eigenvalues 1/(z − x). A test case is two orbitals with zero diagonal elements, H₁₂ = H₂₁ = 1 and f(z) = z, so that n = 1 and M = (χ + 1/χ)/2. In the theorems u, x and chi are real.
-/

open Real

namespace TwoAlgebraicStepsForTheBernstein

/-- For positive real u and x and non-zero denominators, the Green-function eigenvalue 1/(z − x) at z = (u + 1/u)/2, multiplied by ½(1/u − u), equals (1 − u²)/(1 + u² − 2ux). -/
theorem weighted_green_eigenvalue_rational_form (u x : ℝ) (hu : 0 < u) (hx : 0 < x) (hne : (u + 1 / u) / 2 - x ≠ 0)
    (hne1 : 1 + u ^ 2 - 2 * u * x ≠ 0) :
    (1 / u - u) / 2 / ((u + 1 / u) / 2 - x) = (1 - u ^ 2) / (1 + u ^ 2 - 2 * u * x) := by
  field_simp
  ring

/-- With the two-orbital values n = 1 and M = (χ + 1/χ)/2, the expression 2Mχ/(χ − 1) · χ⁻ⁿ of the bound equals (χ² + 1)/[χ(χ − 1)], for positive χ ≠ 1. -/
theorem two_orbital_bound_closed_form (chi : ℝ) (hchi : 0 < chi) (hne : chi - 1 ≠ 0) (hne1 : chi * (chi - 1) ≠ 0) :
    2 * ((chi + 1 / chi) / 2) * chi / (chi - 1) / chi = (chi ^ 2 + 1) / (chi * (chi - 1)) := by
  field_simp

end TwoAlgebraicStepsForTheBernstein
